import Mathlib

/-!
# Inverse-susceptibility slope and first-order coexistence in the 2-4-6 Landau potential

A ferroelectric with uniform polarisation P along one polar axis, in a field E, has the free energy per unit volume G = (a/2)P² + (b/4)P⁴ + (c/6)P⁶ − EP, with c > 0. All results are for E = 0.

For b > 0 and a < 0, t = −a and s = √(b² + 4ct). The polar state has Ps² = (s − b)/(2c) and inverse susceptibility 1/χ = 2Ps²s, where χ = ∂P/∂E at fixed temperature.

For b < 0, g = −b. The polarisation of the polar state at the first-order transition is Pc = √(3g/(4c)), and ac = 3g²/(16c) is the value of a there.
-/

open Real

namespace InverseSusceptibilitySlopeAndFirstOrder

/-- For b > 0 and t > 0, the inverse susceptibility 1/χ = 2Ps²s of the polar state has the derivative 4 − 2b/s with respect to t. -/
theorem inverse_susceptibility_slope_in_polar_state (t b c s : ℝ) (ht : 0 < t) (hb : 0 < b) (hc : 0 < c) (es : s = √(b ^ 2 + 4 * c * t)) :
    deriv (fun t ↦ 2 * ((√(b ^ 2 + 4 * c * t) - b) / (2 * c)) * √(b ^ 2 + 4 * c * t)) t = 4 - 2 * b / s := by
  subst es
  have hder : HasDerivAt (fun t ↦ 2 * ((√(b ^ 2 + 4 * c * t) - b) / (2 * c)) * √(b ^ 2 + 4 * c * t)) _ t :=
    (((((((hasDerivAt_id' _).const_mul (4 * c)).const_add (b ^ 2)).sqrt (by positivity)).sub_const b).div_const (2 * c)).const_mul 2).fun_mul ((((hasDerivAt_id' _).const_mul (4 * c)).const_add (b ^ 2)).sqrt (by positivity))
  rw [hder.deriv]
  field_simp
  ring

/-- At a = ac and zero field, the quadratic and sextic terms of G at P = Pc add up to the magnitude of the negative quartic term. The polar state thus has G = 0, the same as the state P = 0. -/
theorem polar_state_free_energy_zero_at_transition (c g Pc ac : ℝ) (hc : 0 < c) (hg : 0 < g) (ePc : Pc = √(3 * g / (4 * c)))
    (eac : ac = 3 * g ^ 2 / (16 * c)) :
    ac * Pc ^ 2 / 2 + c * Pc ^ 6 / 6 = g * Pc ^ 4 / 4 := by
  subst eac ePc
  grind

/-- At a = ac and b = −g, the polarisation Pc satisfies the zero-field equation of state aP + bP³ + cP⁵ = 0. -/
theorem polar_state_satisfies_equation_of_state_at_transition (c g Pc ac : ℝ) (hc : 0 < c) (hg : 0 < g) (ePc : Pc = √(3 * g / (4 * c)))
    (eac : ac = 3 * g ^ 2 / (16 * c)) :
    ac * Pc + c * Pc ^ 5 = g * Pc ^ 3 := by
  subst eac ePc
  grind

end InverseSusceptibilitySlopeAndFirstOrder
